import Mathlib

/-!
# Completing the square for the middle bands of a biased Bernal bilayer

Consider a Bernal bilayer of honeycomb layers near a corner of the Brillouin zone, in a tight-binding model with only nearest-neighbour hopping within each layer and the vertical hopping energy gs (γ₁) between dimer sites. The on-site energy is +Us/2 in one layer and −Us/2 in the other. The symbol ep is ħvk, where v is the monolayer band velocity and k the distance in wave vector from the corner. The four band energies E are taken to obey

E⁴ − 2(gs²/2 + Us²/4 + ep²)E² + (ep² − Us²/4)² + gs²Us²/4 = 0.

Its roots are E² = gs²/2 + Us²/4 + ep² ± Ws, where Ws stands for √(gs⁴/4 + ep²(gs² + Us²)). The minus sign gives the two middle bands. The theorems are algebraic steps toward the gap between these bands, with gs, Us, ep and Ws positive.
-/

open Real

namespace CompletingTheSquareForTheMiddle

/-- For the secular equation of the biased bilayer, read as a quadratic in E², one quarter of the discriminant equals gs⁴/4 + ep²(gs² + Us²). -/
theorem biased_bilayer_quarter_discriminant (ep gs Us : ℝ) (hep : 0 < ep) (hgs : 0 < gs) (hUs : 0 < Us) :
    (gs ^ 2 / 2 + Us ^ 2 / 4 + ep ^ 2) ^ 2 - (ep ^ 2 - Us ^ 2 / 4) ^ 2 - gs ^ 2 * Us ^ 2 / 4 = gs ^ 4 / 4 + ep ^ 2 * (gs ^ 2 + Us ^ 2) := by
  ring

/-- The expression gs²/2 + Us²/4 + ep² − Ws for the squared energy of the middle bands, with ep² replaced by (Ws² − gs⁴/4)/(gs² + Us²), equals (Ws − (gs² + Us²)/2)²/(gs² + Us²) plus the term gs²Us²/(4(gs² + Us²)), which does not depend on Ws. -/
theorem middle_band_energy_sq_completed_square (gs Us Ws : ℝ) (hgs : 0 < gs) (hUs : 0 < Us) (hWs : 0 < Ws) :
    gs ^ 2 / 2 + Us ^ 2 / 4 + (Ws ^ 2 - gs ^ 4 / 4) / (gs ^ 2 + Us ^ 2) - Ws = (Ws - (gs ^ 2 + Us ^ 2) / 2) ^ 2 / (gs ^ 2 + Us ^ 2) + gs ^ 2 * Us ^ 2 / (4 * (gs ^ 2 + Us ^ 2)) := by
  field_simp
  ring

end CompletingTheSquareForTheMiddle
